import Mathlib

/-!
# Flow resistance of a mask neck above a deep etched hole

Neutral molecules of an isotropic gas (density n₀, mean speed vb, flux Γ₀ = n₀·vb/4) fly without collisions through a thin mask's centred circular neck of diameter dd into a cylindrical hole of diameter DD and depth LL. Wall and mask underside re-emit diffusely; the bottom absorbs every arriving molecule, in total the flow Q. Assuming linear wall flux, long-tube relations up to both ends and uniform return flux, the mean bottom flux divided by Γ₀ is W = 1/R, with resistance R = (DD/dd)² + 3·Ax/4 and aspect ratio Ax = LL/DD.

Alternatively, suppose each molecule starting downward from the top reaches the bottom before returning with probability y, and each returning molecule escapes with probability p = (dd/DD)², the open fraction. Summing over attempts gives W = p·y/(p + y − p·y). Both expressions for W are taken as given.
-/

open Real

namespace FlowResistanceOfAMaskNeck

/-- The dimensional flow resistance n₀/Q, which is 4R divided by the hole's cross-section π·DD²/4 and by the mean speed vb, equals the sum of a neck term 16/(π·vb·dd²) and a hole term 12·LL/(π·vb·DD³). -/
theorem dimensional_resistance_eq_neck_term_add_hole_term (dd DD LL vb : ℝ) (hdd : 0 < dd) (hDD : 0 < DD) (hLL : 0 < LL) (hvb : 0 < vb) :
    4 * ((DD / dd) ^ 2 + 3 * LL / (4 * DD)) / (π * DD ^ 2 / 4 * vb) = 16 / (π * vb * dd ^ 2) + 12 * LL / (π * vb * DD ^ 3) := by
  field_simp
  ring

/-- At fixed hole diameter and aspect ratio, the model bottom flux W = 1/((DD/dd)² + 3·Ax/4) has the logarithmic sensitivity ∂ln W/∂ln dd = 2/(1 + 3·Ax·(dd/DD)²/4) to the neck diameter. -/
theorem log_sensitivity_of_bottom_flux_to_neck_diameter (Ax dd DD : ℝ) (hAx : 0 < Ax) (hdd : 0 < dd) (hDD : 0 < DD) :
    dd * deriv (fun dd ↦ log (1 / ((DD / dd) ^ 2 + 3 * Ax / 4))) dd = 2 / (1 + 3 * Ax * (dd / DD) ^ 2 / 4) := by
  have hder : HasDerivAt (fun dd ↦ log (1 / ((DD / dd) ^ 2 + 3 * Ax / 4))) _ dd :=
    ((hasDerivAt_const _ 1).fun_div ((((hasDerivAt_const _ DD).fun_div (hasDerivAt_id' _) (by positivity)).fun_pow 2).add_const (3 * Ax / 4)) (by positivity)).log (by positivity)
  rw [hder.deriv]
  grind

/-- The resistance 1/W = (p + y − p·y)/(p·y) from counting attempts equals the open-hole resistance 1/y plus the term 1/p − 1, which depends only on the open fraction. -/
theorem return_counting_resistance_eq_open_hole_add_neck_term (y p : ℝ) (hy : 0 < y) (hp : 0 < p) :
    (p + y - p * y) / (p * y) = 1 / y + 1 / p - 1 := by
  field_simp

end FlowResistanceOfAMaskNeck
